import Mathlib

/-!
# Figure of merit, spin-channel variance and apparent asymmetry of an electron polarimeter

A spin polarimeter scatters an electron beam from a non-magnetic target into a left and a right detector. With equal detectors, the mean counts are proportional to 1 + st·pt on the left and 1 − st·pt on the right. Here st is the effective Sherman function and pt the beam polarization along the normal of the scattering plane. The yield rr is the fraction of incident electrons counted in both detectors together, and the figure of merit is rr·st². A further class of scattered electrons has yield xx and Sherman function s2. For the spin-resolved intensities, estimated from the two counts with known st, the counts are independent Poisson variables. For detectors of unequal efficiencies η_L and η_R, ev = (η_L − η_R)/(η_L + η_R), and av = st·pt is the true asymmetry.
-/

open Real

namespace FigureOfMeritSpinChannelVariance

/-- When a class of electrons with yield xx and positive Sherman function s2 is added to the same two counters, the figure of merit changes by xx·(rr·st·(2·s2 − st) + xx·s2²)/(rr + xx). -/
theorem figure_of_merit_change_on_adding_class (st rr xx s2 : ℝ) (hst : 0 < st) (hrr : 0 < rr) (hxx : 0 < xx) (hs2 : 0 < s2) :
    (rr * st + xx * s2) ^ 2 / (rr + xx) - rr * st ^ 2 = xx * (rr * st * (2 * s2 - st) + xx * s2 ^ 2) / (rr + xx) := by
  field_simp
  ring

/-- For positive st and pt, the variance of the estimated spin-up intensity, divided by the mean total count, is (1 + 1/st² + 2·pt)/4. -/
theorem spin_up_intensity_variance (st pt : ℝ) (hst : 0 < st) (hpt : 0 < pt) :
    ((1 + 1 / st) ^ 2 * (1 + st * pt) / 2 + (1 - 1 / st) ^ 2 * (1 - st * pt) / 2) / 4 = (1 + 1 / st ^ 2 + 2 * pt) / 4 := by
  field_simp
  ring

/-- For positive st and pt, the variance of the estimated spin-down intensity, divided by the mean total count, is (1 + 1/st² − 2·pt)/4. -/
theorem spin_down_intensity_variance (st pt : ℝ) (hst : 0 < st) (hpt : 0 < pt) :
    ((1 - 1 / st) ^ 2 * (1 + st * pt) / 2 + (1 + 1 / st) ^ 2 * (1 - st * pt) / 2) / 4 = (1 + 1 / st ^ 2 - 2 * pt) / 4 := by
  field_simp
  ring

/-- For positive av and ev, mean counts proportional to (1 + ev)(1 + av) on the left and (1 − ev)(1 − av) on the right give the apparent asymmetry (av + ev)/(1 + ev·av). -/
theorem apparent_asymmetry_with_unequal_detectors (av ev : ℝ) (hav : 0 < av) (hev : 0 < ev)
    (hne : (1 + ev) * (1 + av) + (1 - ev) * (1 - av) ≠ 0) :
    ((1 + ev) * (1 + av) - (1 - ev) * (1 - av)) / ((1 + ev) * (1 + av) + (1 - ev) * (1 - av)) = (av + ev) / (1 + ev * av) := by
  field_simp
  ring

end FigureOfMeritSpinChannelVariance
